import Mathlib

/-!
# Depletion charge and a strip gate on an inverted silicon surface

On p-type silicon, an electron inversion layer lies under a long strip gate and continues outside it. An ac signal on the gate spreads along this layer, which couples to the grounded bulk through the depletion layer.

In the depletion approximation, x is the band bending and q the product of permittivity, elementary charge and acceptor density. The depletion charge per unit area then has magnitude √(2qx).

For the gate, bb is the full width of the strip, co the oxide capacitance and cd the depletion capacitance, both per unit area. The sheet resistance of the electron layer is ri under the gate and r outside. The angular frequency omc is the one at which half the step from high-frequency to low-frequency capacitance is restored, with the layer under the gate taken as an equipotential. Departures from that equipotential vary across the strip as cosh(κx′), where x′ is the distance from the centre line and |κ|² = ω·ri·(co + cd) at angular frequency ω.
-/

open Real

namespace DepletionChargeAndAStripGate

/-- The derivative of the depletion charge magnitude √(2qx) with respect to the band bending x is q/√(2qx). -/
theorem deriv_depletion_charge_wrt_band_bending (x q : ℝ) (hx : 0 < x) (hq : 0 < q) :
    deriv (fun x ↦ √(2 * q * x)) x = q / √(2 * q * x) := by
  have hder : HasDerivAt (fun x ↦ √(2 * q * x)) _ x :=
    ((hasDerivAt_id' _).const_mul (2 * q)).sqrt (by positivity)
  rw [hder.deriv]
  ring

/-- At the angular frequency omc, the quantity |κ·bb/2|² for the layer under the strip equals (ri/r)·cd/(co + cd). -/
theorem strip_flatness_parameter_at_half_restoration (r cd co ri bb omc : ℝ) (hr : 0 < r) (hcd : 0 < cd) (hco : 0 < co) (hri : 0 < ri)
    (hbb : 0 < bb) (eomc : omc = (2 / bb) ^ 2 * cd / (r * (co + cd) ^ 2)) :
    omc * ri * (co + cd) * (bb / 2) ^ 2 = ri / r * cd / (co + cd) := by
  subst eomc
  field_simp

end DepletionChargeAndAStripGate
